import Mathlib

/-!
# Level crossings and capture barrier of a polaron trap with unequal curvatures

An electron trap in an oxide is modelled with one lattice coordinate z. With the trap empty, the energy is cs·z². Filling it adds the trap level ε(z) = es − gs·z + b·z², measured from the channel level that supplies the electron. Here es is the undistorted level and −gs the linear coupling coefficient. In the completed-square theorem ps = b (filled trap stiffer); in the others ps = −b (filled trap softer). The parameters cs, gs, ps and es are positive.

The two energy curves cross where ε(z) = 0. For b = −ps, this equation's discriminant has the square root Gs = √(gs² + 4·ps·es). Its roots, taken as given, are zLs (the crossing lower in energy) and zUs (the upper one). The capture barrier is cs·zLs². Derivatives with respect to es hold cs, gs and ps fixed.
-/

open Real

namespace LevelCrossingsAndCaptureBarrierOf

/-- For quadratic coupling b = +ps, the energy with the trap filled is a parabola with quadratic coefficient cs + ps, centred at z = gs/(2(cs + ps)), where its value is es − gs²/(4(cs + ps)). -/
theorem filled_trap_energy_completed_square (z cs gs ps es : ℝ) (hcs : 0 < cs) (hgs : 0 < gs) (hps : 0 < ps) (hes : 0 < es) :
    cs * z ^ 2 + es - gs * z + ps * z ^ 2 = (cs + ps) * (z - gs / (2 * (cs + ps))) ^ 2 + es - gs ^ 2 / (4 * (cs + ps)) := by
  field_simp
  ring

/-- For b = −ps, the energy cs·zUs² of the upper crossing exceeds the energy cs·zLs² of the lower crossing by cs·gs·Gs/ps². -/
theorem energy_gap_between_crossings (cs gs ps es Gs zLs zUs : ℝ) (hcs : 0 < cs) (hgs : 0 < gs) (hps : 0 < ps) (hes : 0 < es)
    (hne : (-2) * ps ≠ 0) (eGs : Gs = √(gs ^ 2 + 4 * ps * es))
    (ezLs : zLs = (gs - Gs) / ((-2) * ps)) (ezUs : zUs = (gs + Gs) / ((-2) * ps)) :
    cs * (zUs ^ 2 - zLs ^ 2) = cs * gs * Gs / ps ^ 2 := by
  subst ezUs ezLs eGs
  ring

/-- At the lower crossing zLs, the derivative of the trap level es − gs·z − ps·z² with respect to z is −Gs. -/
theorem trap_level_slope_at_lower_crossing (gs ps es Gs zLs : ℝ) (hgs : 0 < gs) (hps : 0 < ps) (hes : 0 < es) (hne : (-2) * ps ≠ 0)
    (eGs : Gs = √(gs ^ 2 + 4 * ps * es)) (ezLs : zLs = (gs - Gs) / ((-2) * ps)) :
    deriv (fun z ↦ es - gs * z - ps * z ^ 2) zLs = -Gs := by
  subst ezLs eGs
  have hder : HasDerivAt (fun z ↦ es - gs * z - ps * z ^ 2) _ ((gs - √(gs ^ 2 + 4 * ps * es)) / ((-2) * ps)) :=
    (((hasDerivAt_id' _).const_mul gs).const_sub es).fun_sub (((hasDerivAt_id' _).fun_pow 2).const_mul ps)
  rw [hder.deriv]
  grind

/-- At the upper crossing zUs, the derivative of the trap level es − gs·z − ps·z² with respect to z is +Gs. -/
theorem trap_level_slope_at_upper_crossing (gs ps es Gs zUs : ℝ) (hgs : 0 < gs) (hps : 0 < ps) (hes : 0 < es) (hne : (-2) * ps ≠ 0)
    (eGs : Gs = √(gs ^ 2 + 4 * ps * es)) (ezUs : zUs = (gs + Gs) / ((-2) * ps)) :
    deriv (fun z ↦ es - gs * z - ps * z ^ 2) zUs = Gs := by
  subst ezUs eGs
  have hder : HasDerivAt (fun z ↦ es - gs * z - ps * z ^ 2) _ ((gs + √(gs ^ 2 + 4 * ps * es)) / ((-2) * ps)) :=
    (((hasDerivAt_id' _).const_mul gs).const_sub es).fun_sub (((hasDerivAt_id' _).fun_pow 2).const_mul ps)
  rw [hder.deriv]
  grind

/-- For b = −ps, the derivative of the position of the lower crossing with respect to the undistorted trap level es is 1/Gs. -/
theorem lower_crossing_position_deriv_wrt_undistorted_level (gs ps es Gs : ℝ) (hgs : 0 < gs) (hps : 0 < ps) (hes : 0 < es) (hne : (-2) * ps ≠ 0)
    (eGs : Gs = √(gs ^ 2 + 4 * ps * es)) :
    deriv (fun es ↦ (gs - √(gs ^ 2 + 4 * ps * es)) / ((-2) * ps)) es = 1 / Gs := by
  subst eGs
  have hder : HasDerivAt (fun es ↦ (gs - √(gs ^ 2 + 4 * ps * es)) / ((-2) * ps)) _ es :=
    (((((hasDerivAt_id' _).const_mul (4 * ps)).const_add (gs ^ 2)).sqrt (by positivity)).const_sub gs).div_const ((-2) * ps)
  rw [hder.deriv]
  field_simp
  ring

/-- The derivative of Gs = √(gs² + 4·ps·es) with respect to the undistorted trap level es is 2·ps/Gs. -/
theorem sqrt_discriminant_deriv_wrt_undistorted_level (gs ps es Gs : ℝ) (hgs : 0 < gs) (hps : 0 < ps) (hes : 0 < es)
    (eGs : Gs = √(gs ^ 2 + 4 * ps * es)) :
    deriv (fun es ↦ √(gs ^ 2 + 4 * ps * es)) es = 2 * ps / Gs := by
  subst eGs
  have hder : HasDerivAt (fun es ↦ √(gs ^ 2 + 4 * ps * es)) _ es :=
    (((hasDerivAt_id' _).const_mul (4 * ps)).const_add (gs ^ 2)).sqrt (by positivity)
  rw [hder.deriv]
  ring

/-- For b = −ps, the derivative of the capture barrier cs·zLs² with respect to the undistorted trap level es is 2·cs·zLs/Gs. -/
theorem capture_barrier_deriv_wrt_undistorted_level (cs gs ps es Gs zLs : ℝ) (hcs : 0 < cs) (hgs : 0 < gs) (hps : 0 < ps) (hes : 0 < es)
    (hne : (-2) * ps ≠ 0) (eGs : Gs = √(gs ^ 2 + 4 * ps * es))
    (ezLs : zLs = (gs - Gs) / ((-2) * ps)) :
    deriv (fun es ↦ cs * ((gs - √(gs ^ 2 + 4 * ps * es)) / ((-2) * ps)) ^ 2) es = 2 * cs * zLs / Gs := by
  subst ezLs eGs
  have hder : HasDerivAt (fun es ↦ cs * ((gs - √(gs ^ 2 + 4 * ps * es)) / ((-2) * ps)) ^ 2) _ es :=
    (((((((hasDerivAt_id' _).const_mul (4 * ps)).const_add (gs ^ 2)).sqrt (by positivity)).const_sub gs).div_const ((-2) * ps)).fun_pow 2).const_mul cs
  rw [hder.deriv]
  grind

end LevelCrossingsAndCaptureBarrierOf
